import Mathlib

/-!
# When to fire an SRAM sense amplifier: read time and offset

An SRAM cell draws a constant current from one bitline, so the differential swing grows from zero with slope k, the read current divided by the bitline capacitance. At swing v an offset-compensated latch is fired and disconnected from the bitlines. Its residual offset vo opposes the signal. The net input v − vo is assumed to grow exponentially, with fixed time constant ta, to the output level vf. For 0 < v − vo < vf, the read time is the wait plus the regeneration time, v/k + ta·log(vf/(v − vo)), where log is the natural logarithm. Firing at v = vo + k·ta lies in this range when k·ta < vf. In the theorem on doubling the offset, u is the offset before doubling. All these quantities are positive.
-/

open Real

namespace WhenToFireAnSramSense

/-- For v ≠ vo, the derivative of the read-time expression with respect to the swing v at firing is 1/k − ta/(v − vo). -/
theorem deriv_read_time_wrt_swing (v vo k ta vf : ℝ) (hv : 0 < v) (hvo : 0 < vo) (hk : 0 < k) (hta : 0 < ta) (hvf : 0 < vf)
    (hne : v - vo ≠ 0) :
    deriv (fun v ↦ v / k + ta * log (vf / (v - vo))) v = 1 / k - ta / (v - vo) := by
  have hder : HasDerivAt (fun v ↦ v / k + ta * log (vf / (v - vo))) _ v :=
    ((hasDerivAt_id' _).div_const k).fun_add ((((hasDerivAt_const _ vf).fun_div ((hasDerivAt_id' _).sub_const vo) hne).log (by positivity)).const_mul ta)
  rw [hder.deriv]
  field_simp
  ring

/-- The derivative of the read time with respect to the swing vanishes at v = vo + k·ta, where the net input equals k·ta. -/
theorem read_time_stationary_at_offset_plus_slope_mul_time_constant (vo k ta vf : ℝ) (hvo : 0 < vo) (hk : 0 < k) (hta : 0 < ta) (hvf : 0 < vf)
    (hne : vo + k * ta - vo ≠ 0) :
    deriv (fun v ↦ v / k + ta * log (vf / (v - vo))) (vo + k * ta) = 0 := by
  have hder : HasDerivAt (fun v ↦ v / k + ta * log (vf / (v - vo))) _ (vo + k * ta) :=
    ((hasDerivAt_id' _).div_const k).fun_add ((((hasDerivAt_const _ vf).fun_div ((hasDerivAt_id' _).sub_const vo) (by positivity)).log (by positivity)).const_mul ta)
  rw [hder.deriv]
  field_simp
  ring

/-- At the stationary swing v = vo + k·ta, the read time equals vo/k + ta·(1 + log(vf/(k·ta))). -/
theorem read_time_at_stationary_swing (vo k ta vf : ℝ) (hvo : 0 < vo) (hk : 0 < k) (hta : 0 < ta) (hvf : 0 < vf)
    (hne : vo + k * ta - vo ≠ 0) :
    (vo + k * ta) / k + ta * log (vf / (vo + k * ta - vo)) = vo / k + ta * (1 + log (vf / (k * ta))) := by
  field_simp
  ring

/-- Doubling the offset from u to 2u lengthens the read time by u/k, with the latch fired at the stationary swing in each case and k, ta and vf unchanged. -/
theorem doubling_offset_adds_offset_div_slope (k ta vf u : ℝ) (hk : 0 < k) (hta : 0 < ta) (hvf : 0 < vf) (hu : 0 < u) :
    2 * u / k + ta * (1 + log (vf / (k * ta))) - (u / k + ta * (1 + log (vf / (k * ta)))) = u / k := by
  ring

/-- Reducing the offset from vo to zero shortens the read time by vo/k, with the latch fired at the stationary swing in each case and k, ta and vf unchanged. -/
theorem cancelling_offset_saves_offset_div_slope (vo k ta vf : ℝ) (hvo : 0 < vo) (hk : 0 < k) (hta : 0 < ta) (hvf : 0 < vf) :
    0 / k + ta * (1 + log (vf / (k * ta))) - (vo / k + ta * (1 + log (vf / (k * ta)))) = (-vo) / k := by
  ring

end WhenToFireAnSramSense
